import Mathlib

/-!
# First-order relativistic correction to a Morse bond: a solvable model

A diatomic molecule with internuclear distance R is modelled by the Morse curve U = U(∞) + D(y² − 2y), where y = exp(−a·x), x = R − Rₑ is the displacement from the nonrelativistic bond length, D the well depth and a the range parameter. The relativistic correction is modelled as E₂ = E₂(∞) + p·y − q·y², with constant energies p and q. The corrected curve is U + lam·E₂; physically lam = α², the squared fine-structure constant. D, a, p and q are positive.

Relative to its limit, the corrected curve is (D − lam·q)y² − (2D − lam·p)y. For lam·q < D and lam·p < 2D, its minimum lies at y = ys = (2D − lam·p)/(2(D − lam·q)), its depth is Dl = (2D − lam·p)²/(4(D − lam·q)), and its force constant is 2a²·Dl. The dimensionless variable r is y/ys.
-/

open Real

namespace FirstOrderRelativisticCorrectionToA

/-- The slope of the correction E₂ with respect to the internuclear distance, at the nonrelativistic bond length (x = 0), is a(2q − p). -/
theorem correction_slope_at_bond_length (a p q : ℝ) (ha : 0 < a) (hp : 0 < p) (hq : 0 < q) :
    deriv (fun x ↦ p * exp ((-a) * x) - q * exp ((-2) * a * x)) 0 = a * (2 * q - p) := by
  have hder : HasDerivAt (fun x ↦ p * exp ((-a) * x) - q * exp ((-2) * a * x)) _ 0 :=
    (((hasDerivAt_id' _).const_mul (-a)).exp.const_mul p).fun_sub (((hasDerivAt_id' _).const_mul ((-2) * a)).exp.const_mul q)
  rw [hder.deriv]
  simp
  ring

/-- For D − lam·q ≠ 0, the corrected curve relative to its limit, evaluated at y = ys·r, takes the Morse form Dl(r² − 2r). -/
theorem corrected_curve_has_morse_form (D p q lam r Dl ys : ℝ) (hD : 0 < D) (hp : 0 < p) (hq : 0 < q) (hlam : 0 < lam)
    (hr : 0 < r) (hne : 4 * (D - lam * q) ≠ 0) (hne1 : 2 * (D - lam * q) ≠ 0)
    (eDl : Dl = (2 * D - lam * p) ^ 2 / (4 * (D - lam * q)))
    (eys : ys = (2 * D - lam * p) / (2 * (D - lam * q))) :
    (D - lam * q) * (ys * r) ^ 2 - (2 * D - lam * p) * (ys * r) = Dl * (r ^ 2 - 2 * r) := by
  subst eys eDl
  field_simp
  ring

/-- For D − lam·q ≠ 0, the corrected well depth Dl equals exactly the nonrelativistic depth D, plus the linear shift −lam(p − q), plus the remainder lam²(p − 2q)²/(4(D − lam·q)). -/
theorem well_depth_eq_linear_part_add_remainder (D p q lam Dl : ℝ) (hD : 0 < D) (hp : 0 < p) (hq : 0 < q) (hlam : 0 < lam)
    (hne : 4 * (D - lam * q) ≠ 0) (eDl : Dl = (2 * D - lam * p) ^ 2 / (4 * (D - lam * q))) :
    Dl = D - lam * (p - q) + lam ^ 2 * (p - 2 * q) ^ 2 / (4 * (D - lam * q)) := by
  subst eDl
  grind

/-- The derivative of the corrected well depth Dl with respect to lam, at lam = 0, is −(p − q). -/
theorem well_depth_first_order_coefficient (D p q : ℝ) (hD : 0 < D) (hp : 0 < p) (hq : 0 < q) (hne : 4 * (D - 0 * q) ≠ 0) :
    deriv (fun lam ↦ (2 * D - lam * p) ^ 2 / (4 * (D - lam * q))) 0 = -(p - q) := by
  have hder : HasDerivAt (fun lam ↦ (2 * D - lam * p) ^ 2 / (4 * (D - lam * q))) _ 0 :=
    ((((hasDerivAt_id' _).mul_const p).const_sub (2 * D)).fun_pow 2).fun_div ((((hasDerivAt_id' _).mul_const q).const_sub D).const_mul 4) (by positivity)
  rw [hder.deriv]
  grind

/-- The derivative of the corrected force constant 2a²·Dl with respect to lam, at lam = 0, is a²(p − 4q) − 3a²(p − 2q). -/
theorem force_constant_first_order_coefficient (a D p q : ℝ) (ha : 0 < a) (hD : 0 < D) (hp : 0 < p) (hq : 0 < q)
    (hne : 4 * (D - 0 * q) ≠ 0) :
    deriv (fun lam ↦ 2 * a ^ 2 * ((2 * D - lam * p) ^ 2 / (4 * (D - lam * q)))) 0 = a ^ 2 * (p - 4 * q) - 3 * a ^ 2 * (p - 2 * q) := by
  have hder : HasDerivAt (fun lam ↦ 2 * a ^ 2 * ((2 * D - lam * p) ^ 2 / (4 * (D - lam * q)))) _ 0 :=
    (((((hasDerivAt_id' _).mul_const p).const_sub (2 * D)).fun_pow 2).fun_div ((((hasDerivAt_id' _).mul_const q).const_sub D).const_mul 4) (by positivity)).const_mul (2 * a ^ 2)
  rw [hder.deriv]
  grind

end FirstOrderRelativisticCorrectionToA
